import Mathlib

/-!
# Fermi occupancy of interface traps in a silicon transistor

Traps at the interface of a silicon transistor exchange electrons with the silicon in equilibrium at a fixed Fermi level EF and temperature T. The real number x = (ε − EF)/kT is the level ε of a trap measured from the Fermi level in units of kT, where k is the Boltzmann constant. The trap is occupied with probability 1/(exp x + 1), the Fermi occupancy. Its occupation number is 1 when it is occupied and 0 when it is empty.

A reading of the trap can be represented by a random number U, uniform between 0 and 1: the trap counts as occupied when U is greater than 1/(1 + exp(−x)). The probability of this is 1 − 1/(1 + exp(−x)).
-/

open Real

namespace FermiOccupancyOfInterfaceTrapsIn

/-- The temporal variance of a trap's occupation number, written as the occupancy times one minus the occupancy, equals minus the derivative of the occupancy with respect to x. -/
theorem occupation_variance_eq_neg_deriv_occupancy (x : ℝ) :
    1 / (exp x + 1) * (1 - 1 / (exp x + 1)) = -deriv (fun x ↦ 1 / (exp x + 1)) x := by
  have hder : HasDerivAt (fun x ↦ 1 / (exp x + 1)) _ x :=
    (hasDerivAt_const _ 1).fun_div ((hasDerivAt_id' _).exp.add_const 1) (by positivity)
  rw [hder.deriv]
  field_simp
  ring

/-- The probability 1 − 1/(1 + exp(−x)) that the random number counts the trap as occupied equals the Fermi occupancy. -/
theorem random_cut_probability_eq_fermi_occupancy (x : ℝ) :
    1 - 1 / (1 + exp (-x)) = 1 / (1 + exp x) := by
  simp only [Real.exp_add, Real.exp_sub, Real.exp_neg]
  field_simp
  ring

end FermiOccupancyOfInterfaceTrapsIn
